import Mathlib

/-!
# Joule–Thomson coefficient and inversion curve of the van der Waals gas

A van der Waals gas, p = Rg·T/(v − b) − a/v², is throttled at constant enthalpy. T is the temperature, v the molar volume, Rg the gas constant, a the attraction constant and b the excluded molar volume. The second virial coefficient is Bv and the third is b². At low pressure, v = Rg·T/p + Bv + Dv·p + …. The ideal-gas molar heat capacity at constant pressure is kc·Rg, taken as constant. As p → 0, the Joule–Thomson coefficient tends to (T·dBv/dT − Bv)/(kc·Rg). In stable states the Joule–Thomson coefficient has the sign of Xw = T·∂p/∂T + v·∂p/∂v, with p a function of T and v. Tc = 8a/(27·Rg·b) is the critical temperature. Tcur and pcur are the temperature and pressure on the inversion curve Xw = 0, parametrized by eta = b/v.
-/

open Real

namespace JouleThomsonCoefficientAndInversionCurve

/-- For Bv = b − a/(Rg·T), the numerator T·dBv/dT − Bv of the zero-pressure Joule–Thomson coefficient equals 2a/(Rg·T) − b. -/
theorem zero_pressure_joule_thomson_numerator (T a b Rg Bv : ℝ) (hT : 0 < T) (ha : 0 < a) (hb : 0 < b) (hRg : 0 < Rg)
    (eBv : Bv = b - a / (Rg * T)) :
    T * deriv (fun T ↦ b - a / (Rg * T)) T - Bv = 2 * a / (Rg * T) - b := by
  subst eBv
  have hder : HasDerivAt (fun T ↦ b - a / (Rg * T)) _ T :=
    ((hasDerivAt_const _ a).fun_div ((hasDerivAt_id' _).const_mul Rg) (by positivity)).const_sub b
  rw [hder.deriv]
  field_simp
  ring

/-- At the critical volume 3b and the critical temperature Tc, the van der Waals equation gives the pressure a/(27b²). -/
theorem pressure_at_critical_point (a b Rg Tc : ℝ) (ha : 0 < a) (hb : 0 < b) (hRg : 0 < Rg) (hne : 3 * b - b ≠ 0)
    (eTc : Tc = 8 * a / (27 * Rg * b)) :
    Rg * Tc / (3 * b - b) - a / (3 * b) ^ 2 = a / (27 * b ^ 2) := by
  subst eTc
  field_simp
  ring

/-- The numerator T·dBv/dT − Bv of the zero-pressure Joule–Thomson coefficient vanishes at T = 27·Tc/4. -/
theorem zero_pressure_inversion_at_27_quarters_critical_temperature (a b Rg Tc : ℝ) (ha : 0 < a) (hb : 0 < b) (hRg : 0 < Rg)
    (eTc : Tc = 8 * a / (27 * Rg * b)) :
    27 * Tc / 4 * deriv (fun T ↦ b - a / (Rg * T)) (27 * Tc / 4) - (b - a / (Rg * (27 * Tc / 4))) = 0 := by
  subst eTc
  have hder : HasDerivAt (fun T ↦ b - a / (Rg * T)) _ (27 * (8 * a / (27 * Rg * b)) / 4) :=
    ((hasDerivAt_const _ a).fun_div ((hasDerivAt_id' _).const_mul Rg) (by positivity)).const_sub b
  rw [hder.deriv]
  field_simp
  ring

/-- The coefficient Dv = (b² − Bv²)/(Rg·T) of p in the molar volume equals 2ab/(Rg·T)² − a²/(Rg·T)³. -/
theorem linear_pressure_coefficient_of_molar_volume (T a b Rg Bv Dv : ℝ) (hT : 0 < T) (ha : 0 < a) (hb : 0 < b) (hRg : 0 < Rg)
    (eBv : Bv = b - a / (Rg * T)) (eDv : Dv = (b ^ 2 - Bv ^ 2) / (Rg * T)) :
    Dv = 2 * a * b / (Rg * T) ^ 2 - a ^ 2 / (Rg * T) ^ 3 := by
  subst eDv eBv
  ring

/-- For the van der Waals pressure, Xw = T·∂p/∂T + v·∂p/∂v equals 2a/v² − Rg·T·b/(v − b)². -/
theorem inversion_function_closed_form (T a b Rg v Xw : ℝ) (hT : 0 < T) (ha : 0 < a) (hb : 0 < b) (hRg : 0 < Rg) (hv : 0 < v)
    (hne : v - b ≠ 0) (hne1 : (v - b) ^ 2 ≠ 0)
    (eXw : Xw = T * deriv (fun T ↦ Rg * T / (v - b) - a / v ^ 2) T + v * deriv (fun v ↦ Rg * T / (v - b) - a / v ^ 2) v) :
    Xw = 2 * a / v ^ 2 - Rg * T * b / (v - b) ^ 2 := by
  subst eXw
  have hder1 : HasDerivAt (fun T ↦ Rg * T / (v - b) - a / v ^ 2) _ T :=
    (((hasDerivAt_id' _).const_mul Rg).div_const (v - b)).sub_const (a / v ^ 2)
  have hder2 : HasDerivAt (fun v ↦ Rg * T / (v - b) - a / v ^ 2) _ v :=
    ((hasDerivAt_const _ (Rg * T)).fun_div ((hasDerivAt_id' _).sub_const b) hne).fun_sub ((hasDerivAt_const _ a).fun_div ((hasDerivAt_id' _).fun_pow 2) (by positivity))
  rw [hder1.deriv, hder2.deriv]
  field_simp
  ring

/-- At the temperature Tcur = 2a(1 − eta)²/(Rg·b) and the molar volume b/eta, the van der Waals equation gives the pressure pcur = a·eta·(2 − 3·eta)/b². -/
theorem pressure_on_inversion_curve (a b Rg eta Tcur pcur : ℝ) (ha : 0 < a) (hb : 0 < b) (hRg : 0 < Rg) (heta : 0 < eta)
    (hne : b / eta - b ≠ 0) (eTcur : Tcur = 2 * a * (1 - eta) ^ 2 / (Rg * b))
    (epcur : pcur = a * eta * (2 - 3 * eta) / b ^ 2) :
    Rg * Tcur / (b / eta - b) - a / (b / eta) ^ 2 = pcur := by
  subst epcur eTcur
  field_simp
  ring

/-- The derivative of the pressure on the inversion curve with respect to eta vanishes at eta = 1/3. -/
theorem inversion_pressure_stationary_at_eta_one_third (a b : ℝ) (ha : 0 < a) (hb : 0 < b) :
    deriv (fun eta ↦ a * eta * (2 - 3 * eta) / b ^ 2) (1 / 3) = 0 := by
  have hder : HasDerivAt (fun eta ↦ a * eta * (2 - 3 * eta) / b ^ 2) _ (1 / 3) :=
    (((hasDerivAt_id' _).const_mul a).fun_mul (((hasDerivAt_id' _).const_mul 3).const_sub 2)).div_const (b ^ 2)
  rw [hder.deriv]
  ring

/-- At eta = 1/3, the pressure on the inversion curve is nine times the critical pressure a/(27b²). -/
theorem inversion_pressure_at_eta_one_third_is_nine_times_critical (a b : ℝ) (ha : 0 < a) (hb : 0 < b) :
    a * (1 / 3) * (2 - 3 * (1 / 3)) / b ^ 2 = 9 * a / (27 * b ^ 2) := by
  ring

/-- At eta = 1/3, the temperature on the inversion curve is 3·Tc. -/
theorem inversion_temperature_at_eta_one_third_is_three_times_critical (a b Rg Tc : ℝ) (ha : 0 < a) (hb : 0 < b) (hRg : 0 < Rg)
    (eTc : Tc = 8 * a / (27 * Rg * b)) :
    2 * a * (1 - 1 / 3) ^ 2 / (Rg * b) = 3 * Tc := by
  subst eTc
  ring

/-- The derivative of the van der Waals molar enthalpy (kc − 1)·Rg·T + Rg·T·v/(v − b) − 2a/v with respect to v at fixed temperature equals Xw. -/
theorem isothermal_volume_derivative_of_enthalpy_eq_inversion_function (T a b Rg v kc Xw : ℝ) (hT : 0 < T) (ha : 0 < a) (hb : 0 < b) (hRg : 0 < Rg) (hv : 0 < v)
    (hkc : 0 < kc) (hne : v - b ≠ 0)
    (eXw : Xw = T * deriv (fun T ↦ Rg * T / (v - b) - a / v ^ 2) T + v * deriv (fun v ↦ Rg * T / (v - b) - a / v ^ 2) v) :
    deriv (fun v ↦ (kc - 1) * Rg * T + Rg * T * v / (v - b) - 2 * a / v) v = Xw := by
  subst eXw
  have hder1 : HasDerivAt (fun v ↦ (kc - 1) * Rg * T + Rg * T * v / (v - b) - 2 * a / v) _ v :=
    ((((hasDerivAt_id' _).const_mul (Rg * T)).fun_div ((hasDerivAt_id' _).sub_const b) hne).const_add ((kc - 1) * Rg * T)).fun_sub ((hasDerivAt_const _ (2 * a)).fun_div (hasDerivAt_id' _) (by positivity))
  have hder2 : HasDerivAt (fun T ↦ Rg * T / (v - b) - a / v ^ 2) _ T :=
    (((hasDerivAt_id' _).const_mul Rg).div_const (v - b)).sub_const (a / v ^ 2)
  have hder3 : HasDerivAt (fun v ↦ Rg * T / (v - b) - a / v ^ 2) _ v :=
    ((hasDerivAt_const _ (Rg * T)).fun_div ((hasDerivAt_id' _).sub_const b) hne).fun_sub ((hasDerivAt_const _ a).fun_div ((hasDerivAt_id' _).fun_pow 2) (by positivity))
  rw [hder1.deriv, hder2.deriv, hder3.deriv]
  field_simp
  ring

end JouleThomsonCoefficientAndInversionCurve
